import Mathlib

/-!
# Stresses in an imprint template under uniform in-plane strain

A rectangular imprint template is stretched or compressed through its edges so that its pattern changes scale along x and y. The plate is homogeneous, isotropic and linearly elastic, its strains are small and uniform, there is no shear, and its large faces, normal to z, carry no load. Y is Young's modulus and v is Poisson's ratio, both positive, with values that make a denominator zero excluded. The strains along x and y are p and q, and ezz = −v(p + q)/(1 − v) is the strain through the thickness. Extension and tensile stress are positive. Gs = Y/(2(1 + v)) is the shear modulus and lam = Yv/((1 + v)(1 − 2v)) is the first Lamé parameter. In these terms, Hooke's law gives the normal stress along an axis as lam·(p + q + ezz) plus 2·Gs times the strain along that axis.
-/

open Real

namespace StressesInAnImprintTemplateUnder

/-- With the thickness strain ezz = −v(p + q)/(1 − v), the normal stress along z given by Hooke's law is zero. -/
theorem thickness_stress_eq_zero (Y v p q Gs ezz lam : ℝ) (hY : 0 < Y) (hv : 0 < v) (hne : 1 - v ≠ 0)
    (hne1 : (1 + v) * (1 - 2 * v) ≠ 0) (eGs : Gs = Y / (2 * (1 + v)))
    (eezz : ezz = (-v) * (p + q) / (1 - v)) (elam : lam = Y * v / ((1 + v) * (1 - 2 * v))) :
    lam * (p + q + ezz) + 2 * Gs * ezz = 0 := by
  subst elam eezz eGs
  grind

/-- With the same thickness strain, the normal stress along x given by Hooke's law equals Y(p + vq)/(1 − v²). -/
theorem x_stress_eq_of_in_plane_strains (Y v p q Gs ezz lam : ℝ) (hY : 0 < Y) (hv : 0 < v) (hne : 1 - v ≠ 0)
    (hne1 : (1 + v) * (1 - 2 * v) ≠ 0) (hne2 : 1 - v ^ 2 ≠ 0) (eGs : Gs = Y / (2 * (1 + v)))
    (eezz : ezz = (-v) * (p + q) / (1 - v)) (elam : lam = Y * v / ((1 + v) * (1 - 2 * v))) :
    lam * (p + q + ezz) + 2 * Gs * p = Y * (p + v * q) / (1 - v ^ 2) := by
  subst elam eezz eGs
  grind

end StressesInAnImprintTemplateUnder
